import Mathlib

/-!
# π* band of a cubic perovskite: d weight and a step toward the density of states

In a cubic perovskite ABO₃ with lattice constant a, independent electrons hop between neighbouring B and O atoms in an orthonormal basis. The d_xy orbital couples to two oxygen pπ orbitals per cell. Ds = e_d − e_p > 0 is the difference of their on-site energies, Vs > 0 the hopping magnitude, sx = sin(k_x·a/2) and sy = sin(k_y·a/2) for wave vector k. The π* level lies Qs = √(Ds²/4 + 4Vs²(sx² + sy²)) above (e_d + e_p)/2. Its unnormalised eigenvector is (Ds/2 + Qs, −2i·Vs·sx, −2i·Vs·sy), with the d component first.

The density of states follows from the distribution of x = (cos(k_x·a) + cos(k_y·a))/2. With t = (cos(k_x·a) − cos(k_y·a))/2, the two cosines are x + t and x − t. Each cosine c has probability density 1/(π√(1 − c²)) over the Brillouin zone, and the two densities are convolved.
-/

open Real

namespace BandOfACubicPerovskiteD

/-- The squared d component of the π* eigenvector divided by its squared norm, which is the d weight of the state, equals (1 + Ds/(2Qs))/2. -/
theorem pi_star_d_weight (Ds Vs sx sy Qs : ℝ) (hDs : 0 < Ds) (hVs : 0 < Vs)
    (hne : (Ds / 2 + Qs) ^ 2 + 4 * Vs ^ 2 * (sx ^ 2 + sy ^ 2) ≠ 0) (hne1 : 2 * Qs ≠ 0)
    (eQs : Qs = √(Ds ^ 2 / 4 + 4 * Vs ^ 2 * (sx ^ 2 + sy ^ 2))) :
    (Ds / 2 + Qs) ^ 2 / ((Ds / 2 + Qs) ^ 2 + 4 * Vs ^ 2 * (sx ^ 2 + sy ^ 2)) = (1 + Ds / (2 * Qs)) / 2 := by
  subst eQs
  grind

/-- The product (1 − (x + t)²)(1 − (x − t)²), which stands under the square root in the convolution of the two cosine densities, equals ((1 − x)² − t²)((1 + x)² − t²). -/
theorem regroup_radicand_of_cosine_convolution (x t : ℝ) :
    (1 - (x + t) ^ 2) * (1 - (x - t) ^ 2) = ((1 - x) ^ 2 - t ^ 2) * ((1 + x) ^ 2 - t ^ 2) := by
  ring

end BandOfACubicPerovskiteD
